import Mathlib

/-!
# Chlorine coverage of germanium under pulsed bias

A germanium surface in a chlorine plasma is etched under a bias that is switched on for a time ton and off for a time toff, periodically. All sites are equivalent. Chlorine adsorbs at the constant rate a per empty site in both phases; ions empty covered sites at the constant rate b per covered site, only with bias on.

Coverage is the fraction of sites covered by chlorine. s = a/(a + b) is its stationary value with bias on, P = exp(−(a + b)·ton) and Q = exp(−a·toff). In the periodic cycle the on-phase starts at coverage s + dv, with dv = (1 − s)(1 − Q)/(1 − P·Q), and ends at thend = s + dv·P. The time t runs from the start of the phase concerned; thon and thoff are the periodic coverages at t in the on-phase and off-phase. th0 is an arbitrary coverage at the start of an on-phase.
-/

open Real

namespace ChlorineCoverageOfGermaniumUnderPulsed

/-- With bias on, the time derivative of the periodic coverage equals the adsorption term a·(1 − thon) minus the removal term b·thon. -/
theorem on_phase_coverage_satisfies_rate_equation (a b t ton toff P Q s dv thon : ℝ) (ha : 0 < a) (hb : 0 < b) (ht : 0 < t)
    (hton : 0 < ton) (htoff : 0 < toff) (hne : 1 - P * Q ≠ 0)
    (hne1 : 1 - exp ((-(a + b)) * ton) * exp ((-a) * toff) ≠ 0)
    (eP : P = exp ((-(a + b)) * ton)) (eQ : Q = exp ((-a) * toff)) (es : s = a / (a + b))
    (edv : dv = (1 - s) * (1 - Q) / (1 - P * Q))
    (ethon : thon = s + dv * exp ((-(a + b)) * t)) :
    deriv (fun t ↦ a / (a + b) + (1 - a / (a + b)) * (1 - exp ((-a) * toff)) / (1 - exp ((-(a + b)) * ton) * exp ((-a) * toff)) * exp ((-(a + b)) * t)) t = a * (1 - thon) - b * thon := by
  subst ethon edv es eQ eP
  have hder : HasDerivAt (fun t ↦ a / (a + b) + (1 - a / (a + b)) * (1 - exp ((-a) * toff)) / (1 - exp ((-(a + b)) * ton) * exp ((-a) * toff)) * exp ((-(a + b)) * t)) _ t :=
    (((hasDerivAt_id' _).const_mul (-(a + b))).exp.const_mul ((1 - a / (a + b)) * (1 - exp ((-a) * toff)) / (1 - exp ((-(a + b)) * ton) * exp ((-a) * toff)))).const_add (a / (a + b))
  rw [hder.deriv]
  field_simp
  ring

/-- With bias off, the time derivative of the periodic coverage equals the adsorption term a·(1 − thoff) alone. -/
theorem off_phase_coverage_satisfies_rate_equation (a b t ton toff P Q s dv thend thoff : ℝ) (ha : 0 < a) (hb : 0 < b) (ht : 0 < t)
    (hton : 0 < ton) (htoff : 0 < toff) (hne : 1 - P * Q ≠ 0)
    (hne1 : 1 - exp ((-(a + b)) * ton) * exp ((-a) * toff) ≠ 0)
    (eP : P = exp ((-(a + b)) * ton)) (eQ : Q = exp ((-a) * toff)) (es : s = a / (a + b))
    (edv : dv = (1 - s) * (1 - Q) / (1 - P * Q)) (ethend : thend = s + dv * P)
    (ethoff : thoff = 1 - (1 - thend) * exp ((-a) * t)) :
    deriv (fun t ↦ 1 - (1 - (a / (a + b) + (1 - a / (a + b)) * (1 - exp ((-a) * toff)) / (1 - exp ((-(a + b)) * ton) * exp ((-a) * toff)) * exp ((-(a + b)) * ton))) * exp ((-a) * t)) t = a * (1 - thoff) := by
  subst ethoff ethend edv es eQ eP
  have hder : HasDerivAt (fun t ↦ 1 - (1 - (a / (a + b) + (1 - a / (a + b)) * (1 - exp ((-a) * toff)) / (1 - exp ((-(a + b)) * ton) * exp ((-a) * toff)) * exp ((-(a + b)) * ton))) * exp ((-a) * t)) _ t :=
    (((hasDerivAt_id' _).const_mul (-a)).exp.const_mul (1 - (a / (a + b) + (1 - a / (a + b)) * (1 - exp ((-a) * toff)) / (1 - exp ((-(a + b)) * ton) * exp ((-a) * toff)) * exp ((-(a + b)) * ton)))).const_sub 1
  rw [hder.deriv]
  ring

/-- At the end of the off-phase, the coverage is again s + dv, the value at which the on-phase started. -/
theorem coverage_returns_to_start_value_after_one_cycle (a b ton toff P Q s dv : ℝ) (ha : 0 < a) (hb : 0 < b) (hton : 0 < ton) (htoff : 0 < toff)
    (hne : 1 - P * Q ≠ 0) (hne1 : 1 - exp ((-(a + b)) * ton) * exp ((-a) * toff) ≠ 0)
    (eP : P = exp ((-(a + b)) * ton)) (eQ : Q = exp ((-a) * toff)) (es : s = a / (a + b))
    (edv : dv = (1 - s) * (1 - Q) / (1 - P * Q)) :
    1 - (1 - (a / (a + b) + (1 - a / (a + b)) * (1 - exp ((-a) * toff)) / (1 - exp ((-(a + b)) * ton) * exp ((-a) * toff)) * exp ((-(a + b)) * ton))) * exp ((-a) * toff) = s + dv := by
  subst edv es eQ eP
  grind

/-- The coverage after one on-phase and one off-phase, differentiated with respect to the initial coverage th0, gives P·Q. -/
theorem deriv_of_coverage_after_one_cycle_wrt_initial_coverage (a b ton toff th0 P Q : ℝ) (ha : 0 < a) (hb : 0 < b) (hton : 0 < ton) (htoff : 0 < toff)
    (hth0 : 0 < th0) (eP : P = exp ((-(a + b)) * ton)) (eQ : Q = exp ((-a) * toff)) :
    deriv (fun th0 ↦ 1 - (1 - a / (a + b) - (th0 - a / (a + b)) * exp ((-(a + b)) * ton)) * exp ((-a) * toff)) th0 = P * Q := by
  subst eQ eP
  have hder : HasDerivAt (fun th0 ↦ 1 - (1 - a / (a + b) - (th0 - a / (a + b)) * exp ((-(a + b)) * ton)) * exp ((-a) * toff)) _ th0 :=
    (((((hasDerivAt_id' _).sub_const (a / (a + b))).mul_const (exp ((-(a + b)) * ton))).const_sub (1 - a / (a + b))).mul_const (exp ((-a) * toff))).const_sub 1
  rw [hder.deriv]
  ring

end ChlorineCoverageOfGermaniumUnderPulsed
